import Mathlib

/-!
# Landau theory of elastic softening at a tetragonal–monoclinic transition

A tetragonal crystal (point group 4/m) becomes monoclinic (2/m) through a uniform order parameter Q. Its elastic constants are c11, c12, c16, c66; its basal-plane strains are eta = e₁ − e₂, with e₁ + e₂ = 0, and s = e₆ = 2e_xy.

Two couplings are treated separately, with free energies per volume

bilinear: ½·al·(t − tz)·Q² + ¼·bq·Q⁴ + ½·cq·e² + gq·e·Q

quadratic: ½·am·Q² + ¼·bq·Q⁴ + ½·kq·w² + hq·w·Q².

Here e is the amplitude of the symmetry-breaking strain that couples to Q, w the strain e₃ along the fourfold axis, and t the temperature. At tz the Q² coefficient at clamped strain vanishes; tcs is the transition temperature at zero stress, tau = tcs − t the distance below it, and q0 the value of Q there. Relaxed elastic constants let Q follow the strain.
-/

open Real

namespace LandauTheoryOfElasticSofteningAt

/-- For e₁ = eta/2 and e₂ = −eta/2, the tetragonal elastic energy is a quadratic form in eta and s. Its stiffnesses are (c11 − c12)/2 for eta and c66 for s, with c16 coupling the two. -/
theorem tetragonal_energy_for_opposite_normal_strains (s c11 c12 c16 c66 eta : ℝ) :
    c11 * ((eta / 2) ^ 2 + ((-eta) / 2) ^ 2) / 2 + c12 * (eta / 2) * ((-eta) / 2) + c16 * (eta / 2 + eta / 2) * s + c66 * s ^ 2 / 2 = (c11 - c12) / 2 * eta ^ 2 / 2 + c16 * eta * s + c66 * s ^ 2 / 2 := by
  ring

/-- With bilinear coupling, the order parameter q0 = √(al·tau/bq) at a distance tau below the transition satisfies the equilibrium condition for Q at zero stress. -/
theorem order_parameter_below_transition_satisfies_equilibrium (al bq gq cq tz tau q0 tcs : ℝ) (hal : 0 < al) (hbq : 0 < bq) (hgq : 0 < gq)
    (hcq : 0 < cq) (htz : 0 < tz) (htau : 0 < tau) (eq0 : q0 = √(al * tau / bq))
    (etcs : tcs = tz + gq ^ 2 / (al * cq)) :
    al * (tcs - tau - tz) * q0 + bq * q0 ^ 3 = gq ^ 2 * q0 / cq := by
  subst etcs eq0
  grind

/-- With bilinear coupling, the relaxed elastic constant for e rises from zero at the transition twice as steeply on cooling as on heating. -/
theorem soft_constant_slope_below_is_twice_slope_above (al gq cq tz tcs : ℝ) (hal : 0 < al) (hgq : 0 < gq) (hcq : 0 < cq) (htz : 0 < tz)
    (hne : 2 * 0 + (tz + gq ^ 2 / (al * cq)) - tz ≠ 0) (hne1 : tcs - tz ≠ 0)
    (etcs : tcs = tz + gq ^ 2 / (al * cq)) :
    deriv (fun tau ↦ 2 * cq * tau / (2 * tau + (tz + gq ^ 2 / (al * cq)) - tz)) 0 = 2 * deriv (fun t ↦ cq * (t - (tz + gq ^ 2 / (al * cq))) / (t - tz)) tcs := by
  subst etcs
  have hder1 : HasDerivAt (fun tau ↦ 2 * cq * tau / (2 * tau + (tz + gq ^ 2 / (al * cq)) - tz)) _ 0 :=
    ((hasDerivAt_id' _).const_mul (2 * cq)).fun_div ((((hasDerivAt_id' _).const_mul 2).add_const (tz + gq ^ 2 / (al * cq))).sub_const tz) (by positivity)
  have hder2 : HasDerivAt (fun t ↦ cq * (t - (tz + gq ^ 2 / (al * cq))) / (t - tz)) _ (tz + gq ^ 2 / (al * cq)) :=
    (((hasDerivAt_id' _).sub_const (tz + gq ^ 2 / (al * cq))).const_mul cq).fun_div ((hasDerivAt_id' _).sub_const tz) (by positivity)
  rw [hder1.deriv, hder2.deriv]
  ring

/-- With quadratic coupling and Q² = −(am + 2·hq·w)/bq, the equilibrium value for nonzero Q, the derivative of the stress with respect to the strain w is kq − 2·hq²/bq. -/
theorem relaxed_stiffness_with_quadratic_coupling (bq kq hq w am : ℝ) (hbq : 0 < bq) (hkq : 0 < kq) (hhq : 0 < hq) :
    deriv (fun w ↦ kq * w + hq * ((-(am + 2 * hq * w)) / bq)) w = kq - 2 * hq ^ 2 / bq := by
  have hder : HasDerivAt (fun w ↦ kq * w + hq * ((-(am + 2 * hq * w)) / bq)) _ w :=
    ((hasDerivAt_id' _).const_mul kq).fun_add (((((hasDerivAt_id' _).const_mul (2 * hq)).const_add am).fun_neg.div_const bq).const_mul hq)
  rw [hder.deriv]
  ring

end LandauTheoryOfElasticSofteningAt
